import Mathlib

/-!
# Sintering of a glass frit on a heating ramp: steps towards the equivalent hold time

Glass spheres of radius rr, surface tension gg and Arrhenius viscosity ee sinter while heated at constant rate qq; tt is time and AA = Eₐ/R (activation energy over gas constant). The premises are Frenkel's isothermal law x² = 3·gg·rr·tt/(2·ee) for the neck radius x, linear shrinkage s = x²/(4·rr²), and instantaneous shrinkage rate k = 3·gg/(8·rr·ee). TT is the absolute starting temperature in TT + qq·tt, otherwise the peak temperature.

One route integrates over the current temperature T′, using bb = AA/TT, z = ln(viscosity at T′/viscosity at peak) and w = z/bb. The other follows the equivalent hold time θ = s/k, with time scale λ = 1/(d(ln k)/dtt), its rate of change mm = dλ/dtt, the peak value MM of mm, YY = θ/λ and xi = ln(initial viscosity/current viscosity). Its relaxation equation, dYY/dxi = 1 − (1 + mm)·YY, is taken as given.
-/

open Real

namespace SinteringOfAGlassFritOn

/-- Frenkel's squared neck radius, divided by 4·rr², gives the linear shrinkage 3·gg·tt/(8·rr·ee). -/
theorem shrinkage_from_frenkel_neck_law (rr gg ee tt : ℝ) (hrr : 0 < rr) (hgg : 0 < gg) (hee : 0 < ee) (htt : 0 < tt) :
    3 * gg * rr * tt / (2 * ee) / (4 * rr ^ 2) = 3 * gg * tt / (8 * rr * ee) := by
  field_simp
  ring

/-- The temperature T′ = TT/(1 + z/bb), with TT the peak temperature, has derivative −(TT/bb)/(1 + z/bb)² with respect to z. -/
theorem temperature_deriv_wrt_log_viscosity_ratio (z bb TT : ℝ) (hz : 0 < z) (hbb : 0 < bb) (hTT : 0 < TT) :
    deriv (fun z ↦ TT / (1 + z / bb)) z = (-(TT / bb)) / (1 + z / bb) ^ 2 := by
  have hder : HasDerivAt (fun z ↦ TT / (1 + z / bb)) _ z :=
    (hasDerivAt_const _ TT).fun_div (((hasDerivAt_id' _).div_const bb).const_add 1) (by positivity)
  rw [hder.deriv]
  ring

/-- At the temperature T′ = TT/(1 + z/bb), the Arrhenius exponent bb − bb·TT/T′ equals −z. -/
theorem arrhenius_exponent_eq_neg_z (z bb TT : ℝ) (hz : 0 < z) (hbb : 0 < bb) (hTT : 0 < TT) :
    bb - bb * TT / (TT / (1 + z / bb)) = -z := by
  field_simp
  ring

/-- The linear approximation 1 − 2w to the factor 1/(1 + w)² in the hold-time integral, multiplied by (1 + w)², equals 1 − 3w² − 2w³. -/
theorem linear_approximant_of_jacobian_factor_identity (w : ℝ) (hw : 0 < w) :
    (1 - 2 * w) * (1 + w) ^ 2 = 1 - 3 * w ^ 2 - 2 * w ^ 3 := by
  ring

/-- The quadratic approximation 1 − 2w + 3w² to the factor 1/(1 + w)², multiplied by (1 + w)², equals 1 + 4w³ + 3w⁴. -/
theorem quadratic_approximant_of_jacobian_factor_identity (w : ℝ) (hw : 0 < w) :
    (1 - 2 * w + 3 * w ^ 2) * (1 + w) ^ 2 = 1 + 4 * w ^ 3 + 3 * w ^ 4 := by
  ring

/-- On the ramp T′ = TT + qq·tt, the Arrhenius factor exp(−AA/T′) of the shrinkage rate has logarithmic time derivative qq·AA/T′². -/
theorem log_deriv_of_arrhenius_factor_on_ramp (tt TT AA qq : ℝ) (htt : 0 < tt) (hTT : 0 < TT) (hAA : 0 < AA) (hqq : 0 < qq) :
    deriv (fun tt ↦ exp ((-AA) / (TT + qq * tt))) tt / exp ((-AA) / (TT + qq * tt)) = qq * AA / (TT + qq * tt) ^ 2 := by
  have hder : HasDerivAt (fun tt ↦ exp ((-AA) / (TT + qq * tt))) _ tt :=
    ((hasDerivAt_const _ (-AA)).fun_div (((hasDerivAt_id' _).const_mul qq).const_add TT) (by positivity)).exp
  rw [hder.deriv]
  field_simp
  ring

/-- On the ramp T′ = TT + qq·tt, the time scale λ = T′²/(qq·AA) has time derivative 2·T′/AA. -/
theorem time_scale_deriv_on_ramp (tt TT AA qq : ℝ) (htt : 0 < tt) (hTT : 0 < TT) (hAA : 0 < AA) (hqq : 0 < qq) :
    deriv (fun tt ↦ (TT + qq * tt) ^ 2 / (qq * AA)) tt = 2 * (TT + qq * tt) / AA := by
  have hder : HasDerivAt (fun tt ↦ (TT + qq * tt) ^ 2 / (qq * AA)) _ tt :=
    ((((hasDerivAt_id' _).const_mul qq).const_add TT).fun_pow 2).div_const (qq * AA)
  rw [hder.deriv]
  field_simp
  ring

/-- The total derivative of exp(xi)·(1 − YY) with respect to xi, formed by the chain rule with dYY/dxi = 1 − (1 + mm)·YY, equals mm·YY·exp(xi). -/
theorem upper_bound_combination_deriv_along_relaxation (mm xi YY : ℝ) (hmm : 0 < mm) (hxi : 0 < xi) (hYY : 0 < YY) :
    deriv (fun xi ↦ exp xi * (1 - YY)) xi + deriv (fun YY ↦ exp xi * (1 - YY)) YY * (1 - (1 + mm) * YY) = mm * YY * exp xi := by
  have hder1 : HasDerivAt (fun xi ↦ exp xi * (1 - YY)) _ xi :=
    (hasDerivAt_id' _).exp.mul_const (1 - YY)
  have hder2 : HasDerivAt (fun YY ↦ exp xi * (1 - YY)) _ YY :=
    ((hasDerivAt_id' _).const_sub 1).const_mul (exp xi)
  rw [hder1.deriv, hder2.deriv]
  ring

/-- The total derivative of exp((1 + MM)·xi)·(1 − (1 + MM)·YY) with respect to xi, formed by the chain rule with dYY/dxi = 1 − (1 + mm)·YY, equals (1 + MM)·(mm − MM)·YY·exp((1 + MM)·xi). -/
theorem lower_bound_combination_deriv_along_relaxation (MM mm xi YY : ℝ) (hMM : 0 < MM) (hmm : 0 < mm) (hxi : 0 < xi) (hYY : 0 < YY) :
    deriv (fun xi ↦ exp ((1 + MM) * xi) * (1 - (1 + MM) * YY)) xi + deriv (fun YY ↦ exp ((1 + MM) * xi) * (1 - (1 + MM) * YY)) YY * (1 - (1 + mm) * YY) = (1 + MM) * (mm - MM) * YY * exp ((1 + MM) * xi) := by
  have hder1 : HasDerivAt (fun xi ↦ exp ((1 + MM) * xi) * (1 - (1 + MM) * YY)) _ xi :=
    ((hasDerivAt_id' _).const_mul (1 + MM)).exp.mul_const (1 - (1 + MM) * YY)
  have hder2 : HasDerivAt (fun YY ↦ exp ((1 + MM) * xi) * (1 - (1 + MM) * YY)) _ YY :=
    (((hasDerivAt_id' _).const_mul (1 + MM)).const_sub 1).const_mul (exp ((1 + MM) * xi))
  rw [hder1.deriv, hder2.deriv]
  ring

/-- The factor TT²·exp(−AA/TT), through which the leading-order ramp shrinkage depends on the peak temperature TT, has logarithmic derivative (AA/TT + 2)/TT with respect to TT. -/
theorem shrinkage_factor_log_deriv_wrt_peak_temperature (TT AA : ℝ) (hTT : 0 < TT) (hAA : 0 < AA) :
    deriv (fun TT ↦ TT ^ 2 * exp ((-AA) / TT)) TT / (TT ^ 2 * exp ((-AA) / TT)) = (AA / TT + 2) / TT := by
  have hder : HasDerivAt (fun TT ↦ TT ^ 2 * exp ((-AA) / TT)) _ TT :=
    ((hasDerivAt_id' _).fun_pow 2).fun_mul ((hasDerivAt_const _ (-AA)).fun_div (hasDerivAt_id' _) (by positivity)).exp
  rw [hder.deriv]
  field_simp
  ring

end SinteringOfAGlassFritOn
